import Mathlib

/-!
# Thermal conductance of elastic asperity contacts: a single spot and the one-level model

Two elastic solids, with thermal conductivities ka and kb, harmonic mean conductivity ks and contact modulus Es, touch at independent Hertzian spots, which alone carry heat. An isothermal spot of radius aa has constriction resistance 1/(4·k·aa) on a side of conductivity k. One surface is flat, at level uu. The other has summits of curvature radius Rr whose heights have an exponential tail, starting at level zero, with decay length ss and eta summits per unit area.

The one-level model replaces the contacts by n₁ = cc·eta·exp(−uu/ss) identical ones per unit area, where cc is a constant factor, each with indentation δ₁ = 3·ss/2. Its nominal pressure is P = (4/3)·Es·n₁·δ₁·√(Rr·δ₁), and its thermal conductance per unit nominal area is h = 2·ks·n₁·√(Rr·δ₁). Summits of fixed heights obey h = −(ks/Es)·dP/d(uu), which the model must reproduce. All variables are positive.
-/

open Real

namespace ThermalConductanceOfElasticAsperityContacts

/-- The constriction resistances 1/(4·ka·aa) and 1/(4·kb·aa) in series give a spot the thermal conductance 2·ks·aa, where ks = 2·ka·kb/(ka + kb) is the harmonic mean conductivity. -/
theorem spot_conductance_eq_twice_harmonic_mean_conductivity_mul_radius (ka kb aa : ℝ) (hka : 0 < ka) (hkb : 0 < kb) (haa : 0 < aa) :
    1 / (1 / (4 * ka * aa) + 1 / (4 * kb * aa)) = 2 * (2 * ka * kb / (ka + kb)) * aa := by
  field_simp
  ring

/-- In the one-level model with indentation δ₁ = 3·ss/2, the derivative of the pressure P with respect to the level uu of the flat, multiplied by −ks/Es, equals the model's conductance h, for any positive factor cc. -/
theorem one_level_model_satisfies_conductance_stiffness_relation (ss Rr ks Es eta uu cc : ℝ) (hss : 0 < ss) (hRr : 0 < Rr) (hks : 0 < ks) (hEs : 0 < Es)
    (heta : 0 < eta) (huu : 0 < uu) (hcc : 0 < cc) :
    (-(ks / Es)) * deriv (fun uu ↦ cc * eta * exp ((-uu) / ss) * 4 / 3 * Es * (3 * ss / 2) * √(Rr * 3 * ss / 2)) uu = 2 * ks * cc * eta * exp ((-uu) / ss) * √(Rr * 3 * ss / 2) := by
  have hder : HasDerivAt (fun uu ↦ cc * eta * exp ((-uu) / ss) * 4 / 3 * Es * (3 * ss / 2) * √(Rr * 3 * ss / 2)) _ uu :=
    (((((((hasDerivAt_id' _).fun_neg.div_const ss).exp.const_mul (cc * eta)).mul_const 4).div_const 3).mul_const Es).mul_const (3 * ss / 2)).mul_const (√(Rr * 3 * ss / 2))
  rw [hder.deriv]
  field_simp
  ring

end ThermalConductanceOfElasticAsperityContacts
